import Mathlib

/-!
# Static stiffness of a gas bearing fed through a linear restrictor

A gas-bearing pad floats at gap hh above a wafer. Gas of viscosity mu flows from a supply at gauge pressure pp through a linear restrictor (conductance CC; length LL if a capillary) into a recess, then through the gap (conductance G = sig·hh³/(12·mu), shape factor sig). Flow is steady, laminar and isothermal, at constant density. The recess gauge pressure is bb·pp; multiplied by the effective area AA, it balances the load WW. The profile fq is local gauge pressure divided by recess gauge pressure. For circular pads, s is radial position, rb the outer radius, and lg = ln(rb/recess radius). In stiffness ratios, u = CC/G.

The last three theorems concern a compressible ideal gas, a capillary and a resting wafer: Pq is ambient pressure, ep = pp/Pq, Dq = (Pq+pp)²−Pq², u instead means CC/(CC+G), and local absolute pressure is √(Pq²+u·Dq·fq), with the constant-density profile fq.
-/

open Real

namespace StaticStiffnessOfAGasBearing

/-- For the pressure profile ln(rb/s)/lg of a circular pad, the radius s times the radial slope equals the constant −1/lg. -/
theorem radius_times_profile_slope_is_constant (s rb lg : ℝ) (hs : 0 < s) (hrb : 0 < rb) (hlg : 0 < lg) :
    s * deriv (fun s ↦ log (rb / s) / lg) s = (-1) / lg := by
  have hder : HasDerivAt (fun s ↦ log (rb / s) / lg) _ s :=
    (((hasDerivAt_const _ rb).fun_div (hasDerivAt_id' _) (by positivity)).log (by positivity)).div_const lg
  rw [hder.deriv]
  field_simp
  ring

/-- A capillary whose bore diameter d satisfies d⁴ = 64·LL·hh³/(3·lg) has a Hagen–Poiseuille conductance πd⁴/(128·mu·LL) equal to the gap conductance of a circular pad with shape factor 2π/lg. -/
theorem matched_bore_conductance_eq_gap_conductance (hh mu LL lg : ℝ) (hhh : 0 < hh) (hmu : 0 < mu) (hLL : 0 < LL) (hlg : 0 < lg) :
    π * (64 * LL * hh ^ 3 / (3 * lg)) / (128 * mu * LL) = 2 * π / lg * hh ^ 3 / (12 * mu) := by
  field_simp
  ring

/-- At the recess gauge pressure pp·CC/(CC + G), the flow through the restrictor equals the flow through the gap. -/
theorem recess_pressure_balances_restrictor_and_gap_flows (hh mu CC sig pp : ℝ) (hhh : 0 < hh) (hmu : 0 < mu) (hCC : 0 < CC) (hsig : 0 < sig)
    (hpp : 0 < pp) :
    CC * (pp - pp * CC / (CC + sig * hh ^ 3 / (12 * mu))) = sig * hh ^ 3 / (12 * mu) * pp * CC / (CC + sig * hh ^ 3 / (12 * mu)) := by
  field_simp
  ring

/-- At fixed supply pressure and restrictor, minus the derivative of the gas force AA·pp·CC/(CC + G) with respect to the gap hh equals 3·AA·pp·b(1 − b)/hh, where b = CC/(CC + G). -/
theorem stiffness_in_terms_of_pressure_ratio (hh mu CC sig AA pp : ℝ) (hhh : 0 < hh) (hmu : 0 < mu) (hCC : 0 < CC) (hsig : 0 < sig)
    (hAA : 0 < AA) (hpp : 0 < pp) :
    -deriv (fun hh ↦ AA * pp * CC / (CC + sig * hh ^ 3 / (12 * mu))) hh = 3 * AA * pp * (CC / (CC + sig * hh ^ 3 / (12 * mu))) * (1 - CC / (CC + sig * hh ^ 3 / (12 * mu))) / hh := by
  have hder : HasDerivAt (fun hh ↦ AA * pp * CC / (CC + sig * hh ^ 3 / (12 * mu))) _ hh :=
    (hasDerivAt_const _ (AA * pp * CC)).fun_div (((((hasDerivAt_id' _).fun_pow 3).const_mul sig).div_const (12 * mu)).const_add CC) (by positivity)
  rw [hder.deriv]
  field_simp
  ring

/-- The factor bb(1 − bb) in the stiffness equals 1/4 minus the square of the deviation of the pressure ratio bb from 1/2. -/
theorem stiffness_factor_eq_quarter_minus_square (bb : ℝ) (hbb : 0 < bb) :
    bb * (1 - bb) = 1 / 4 - (bb - 1 / 2) ^ 2 := by
  ring

/-- With pressure ratio b = u/(1 + u), where u = CC/G, the stiffness relative to its maximum at fixed gap and supply, 4b(1 − b), equals 4u/(1 + u)². -/
theorem relative_stiffness_in_terms_of_conductance_ratio (u : ℝ) (hu : 0 < u) :
    4 * (u / (1 + u)) * (1 - u / (1 + u)) = 4 * u / (1 + u) ^ 2 := by
  field_simp
  ring

/-- The relative stiffness 4u/(1 + u)² is unchanged when the conductance ratio u is replaced by 1/u. -/
theorem relative_stiffness_invariant_under_reciprocal_ratio (u : ℝ) (hu : 0 < u) :
    4 * (1 / u) / (1 + 1 / u) ^ 2 = 4 * u / (1 + u) ^ 2 := by
  field_simp
  ring

/-- With the supply pressure set to WW/(AA·bb) to carry the load WW, the stiffness 3·AA·pp·bb(1 − bb)/hh becomes 3·WW·(1 − bb)/hh. -/
theorem stiffness_at_fixed_load_and_gap (hh AA WW bb : ℝ) (hhh : 0 < hh) (hAA : 0 < AA) (hWW : 0 < WW) (hbb : 0 < bb) :
    3 * AA * (WW / (AA * bb)) * bb * (1 - bb) / hh = 3 * WW * (1 - bb) / hh := by
  field_simp

/-- The derivative of the local absolute pressure P = √(Pq² + u·Dq·fq) with respect to the conductance fraction u = CC/(CC + G) is Dq·fq/(2P). -/
theorem compressible_pressure_deriv_wrt_conductance_fraction (u Pq Dq fq : ℝ) (hu : 0 < u) (hPq : 0 < Pq) (hDq : 0 < Dq) (hfq : 0 < fq) :
    deriv (fun u ↦ √(Pq ^ 2 + u * Dq * fq)) u = Dq * fq / (2 * √(Pq ^ 2 + u * Dq * fq)) := by
  have hder : HasDerivAt (fun u ↦ √(Pq ^ 2 + u * Dq * fq)) _ u :=
    ((((hasDerivAt_id' _).mul_const Dq).mul_const fq).const_add (Pq ^ 2)).sqrt (by positivity)
  rw [hder.deriv]
  ring

/-- The squared absolute supply pressure minus the squared ambient pressure equals 2·Pq·pp·(1 + pp/(2·Pq)). -/
theorem difference_of_squared_supply_and_ambient_pressures (pp Pq : ℝ) (hpp : 0 < pp) (hPq : 0 < Pq) :
    (Pq + pp) ^ 2 - Pq ^ 2 = 2 * Pq * pp * (1 + pp / (2 * Pq)) := by
  field_simp
  ring

/-- The expression (1 + ep/2)/(1 + ep), which serves as the lower bound on the ratio of compressible to constant-density stiffness, equals 1 − ep/(2(1 + ep)). -/
theorem compressible_stiffness_ratio_lower_bound_rewritten (ep : ℝ) (hep : 0 < ep) :
    (1 + ep / 2) / (1 + ep) = 1 - ep / (2 * (1 + ep)) := by
  field_simp
  ring

end StaticStiffnessOfAGasBearing
